import Mathlib

/-!
# Reference-energy shifts and the formation energies of charged vacancies in GaN

In GaN, gallium has oxidation number +3 and nitrogen −3. Reference energies fitted to formation enthalpies of neutral compounds in which each element keeps one oxidation number are fixed only up to a shift of each element's reference by λ times its oxidation number. At fixed chemical potentials relative to the references, the gallium chemical potential then changes by +3λ and the nitrogen one by −3λ. The theorems apply this to the formation energies of the vacancies V_N³⁺ and V_Ga³⁻.

Here eD is the energy of the cell with the vacancy in question, including its finite-size correction, and eH that of the perfect cell. mX and mG are the chemical potentials of nitrogen and gallium before the shift, mE is the electron chemical potential (valence-band edge plus Fermi level), and ll is the energy λ.
-/

open Real

namespace ReferenceEnergyShiftsAndTheFormation

/-- Lowering the nitrogen chemical potential by 3λ gives the same formation energy of V_N³⁺ as lowering the electron chemical potential by λ. -/
theorem nitrogen_vacancy_shift_eq_electron_potential_shift (eD eH mX mE ll : ℝ) :
    eD - eH + (mX - 3 * ll) + 3 * mE = eD - eH + mX + 3 * (mE - ll) := by
  ring

/-- Raising the gallium chemical potential by 3λ gives the same formation energy of V_Ga³⁻ as lowering the electron chemical potential by λ. -/
theorem gallium_vacancy_shift_eq_electron_potential_shift (eD eH mG mE ll : ℝ) :
    eD - eH + (mG + 3 * ll) - 3 * mE = eD - eH + mG - 3 * (mE - ll) := by
  ring

end ReferenceEnergyShiftsAndTheFormation
